import Mathlib

/-!
# Flexoelectricity of a bent insulating film

A crystalline insulating film with inversion symmetry is bent, with small strains and linear response; surface polarisation is left out. Gs is the gradient of the in-plane strain along the film normal, Pv the polarisation along that normal, and fl the flexocoupling coefficient, a voltage. The vacuum permittivity is e0s, the susceptibility chis, and kap their product. Eoc is the field along the normal in open circuit, with no free charge on the electrodes.

For a freely bending film, Ef is the field applied along the normal, hs the thickness, and mus the flexoelectric coefficient, i.e. polarisation per strain gradient at zero field. With the in-plane strain across the bending direction held at zero, cps = c₁₁ − c₁₂²/c₁₁ is the stress along the film per strain, where c₁₁ and c₁₂ are cubic elastic constants. Gmin is the strain gradient taken from minimising bending energy plus field coupling, 12·mus·Ef/(cps·hs²).
-/

open Real

namespace FlexoelectricityOfABentInsulatingFilm

/-- The polarisation-dependent free-energy density at zero field equals a square centred on the polarisation kap·fl·Gs, minus a term independent of the polarisation. -/
theorem flexoelectric_energy_complete_square (Pv kap fl Gs : ℝ) (hPv : 0 < Pv) (hkap : 0 < kap) (hfl : 0 < fl) (hGs : 0 < Gs) :
    Pv ^ 2 / (2 * kap) - fl * Pv * Gs = (Pv - kap * fl * Gs) ^ 2 / (2 * kap) - kap * fl ^ 2 * Gs ^ 2 / 2 := by
  field_simp
  ring

/-- For the field Eoc = −chis·fl·Gs/(1 + chis), e0s·Eoc is the negative of the polarisation e0s·chis·(Eoc + fl·Gs) produced by the field and the strain gradient together. -/
theorem open_circuit_field_cancels_polarisation (fl Gs e0s chis Eoc : ℝ) (hfl : 0 < fl) (hGs : 0 < Gs) (he0s : 0 < e0s)
    (hchis : 0 < chis) (eEoc : Eoc = (-chis) * fl * Gs / (1 + chis)) :
    e0s * Eoc = (-e0s) * chis * (Eoc + fl * Gs) := by
  subst eEoc
  field_simp
  ring

/-- If the strain gradient is 12·mus·Ef/(cps·hs²), the surface strain Gmin·hs/2 per unit applied field is 6·mus/(cps·hs). -/
theorem surface_strain_per_field_of_bending_film (Ef hs cps mus Gmin : ℝ) (hEf : 0 < Ef) (hhs : 0 < hs) (hcps : 0 < cps) (hmus : 0 < mus)
    (eGmin : Gmin = 12 * mus * Ef / (cps * hs ^ 2)) :
    Gmin * hs / (2 * Ef) = 6 * mus / (cps * hs) := by
  subst eGmin
  field_simp
  ring

end FlexoelectricityOfABentInsulatingFilm
